import Mathlib

/-!
# Disproportionation of a Metal Monohalide from Lattice Enthalpies

A metal M and a halogen X form the ionic crystals MX and MX₂, and MX may disproportionate: 2 MX(s) → M(s) + MX₂(s). Per formula unit, l1 and l2 are the lattice enthalpies of MX and MX₂, for separation into gaseous ions. The sublimation enthalpy of M is hs, its first and second ionisation energies are i1 and i2, hd is the enthalpy of ½ X₂(g) → X(g), and ea is the electron affinity of X, positive if attachment releases energy. All are taken as positive.

The formation enthalpies are taken from the Born–Haber cycle as hs + i1 + hd − ea − l1 for MX and hs + i1 + i2 + 2 hd − 2 ea − l2 for MX₂. For energy levels, temperature and pressure are zero, the nuclei are at rest, and the zero is the separated neutral atoms.
-/

open Real

namespace DisproportionationOfAMetalMonohalideFrom

/-- The formation enthalpy of MX₂ minus twice that of MX, both written out by the Born–Haber cycle, equals 2 l1 − l2 + i2 − i1 − hs. -/
theorem disproportionation_enthalpy_from_formation_enthalpies (hs i1 i2 hd ea l1 l2 : ℝ) (hhs : 0 < hs) (hi1 : 0 < i1) (hi2 : 0 < i2) (hhd : 0 < hd)
    (hea : 0 < ea) (hl1 : 0 < l1) (hl2 : 0 < l2) :
    hs + i1 + i2 + 2 * hd - 2 * ea - l2 - 2 * (hs + i1 + hd - ea - l1) = 2 * l1 - l2 + i2 - i1 - hs := by
  ring

/-- The energy level of solid M plus that of MX₂, minus twice the level of MX, equals 2 l1 − l2 + i2 − i1 − hs. -/
theorem disproportionation_energy_from_energy_levels (hs i1 i2 ea l1 l2 : ℝ) (hhs : 0 < hs) (hi1 : 0 < i1) (hi2 : 0 < i2) (hea : 0 < ea)
    (hl1 : 0 < l1) (hl2 : 0 < l2) :
    (-hs) + i1 + i2 - 2 * ea - l2 - 2 * (i1 - ea - l1) = 2 * l1 - l2 + i2 - i1 - hs := by
  ring

end DisproportionationOfAMetalMonohalideFrom
